import Mathlib

/-!
# Disorder flows at the thermal quantum Hall transition and in the class D thermal metal

Non-interacting Majorana fermions in two dimensions with static class D disorder are studied at scale L, with t = ln(L/ℓ) and cutoff ℓ.

At the thermal quantum Hall transition they have a Gaussian random mass. Its dimensionless variance and mean are g0 and m0 initially, grun and mrun at t. With N replicas, g0 is the current variance, the disorder operator has coupling −g0/(8π²), and the operator-product coefficients are taken as 4(N−2) (disorder with disorder) and 2(N−1) (disorder with mass). Each ordered pair of operators contributes −π times coefficient times both couplings to the flow.

In the thermal metal, sg and rho0 are the initial dimensionless conductivity and density of states, hD is ħ times the diffusion constant, En is the energy's magnitude and E0 = hD/(2ℓ²). The one-loop flows and Einstein relation sg = 2π·hD·rho0 are premises. All variables are positive.
-/

open Real

namespace DisorderFlowsAtTheThermalQuantum

/-- The running disorder strength grun = g0/(1 + g0·t/π) satisfies d(grun)/dt = −grun²/π. -/
theorem running_disorder_solves_flow_equation (g0 t grun : ℝ) (hg0 : 0 < g0) (ht : 0 < t) (egrun : grun = g0 / (1 + g0 * t / π)) :
    deriv (fun t ↦ g0 / (1 + g0 * t / π)) t = (-grun ^ 2) / π := by
  subst egrun
  have hder : HasDerivAt (fun t ↦ g0 / (1 + g0 * t / π)) _ t :=
    (hasDerivAt_const _ g0).fun_div ((((hasDerivAt_id' _).const_mul g0).div_const π).const_add 1) (by positivity)
  rw [hder.deriv]
  field_simp
  ring

/-- The running mass mrun = m0·eᵗ/√(1 + g0·t/π) satisfies d(mrun)/dt = (1 − grun/(2π))·mrun, where grun = g0/(1 + g0·t/π). -/
theorem running_mass_solves_flow_equation (g0 t m0 grun mrun : ℝ) (hg0 : 0 < g0) (ht : 0 < t) (hm0 : 0 < m0)
    (egrun : grun = g0 / (1 + g0 * t / π)) (emrun : mrun = m0 * exp t / √(1 + g0 * t / π)) :
    deriv (fun t ↦ m0 * exp t / √(1 + g0 * t / π)) t = (1 - grun / (2 * π)) * mrun := by
  subst emrun egrun
  have hder : HasDerivAt (fun t ↦ m0 * exp t / √(1 + g0 * t / π)) _ t :=
    ((hasDerivAt_id' _).exp.const_mul m0).fun_div (((((hasDerivAt_id' _).const_mul g0).div_const π).const_add 1).sqrt (by positivity)) (by positivity)
  rw [hder.deriv]
  grind

/-- The disorder–disorder term of the flow, with operator-product coefficient 4(N−2) and multiplied by −8π² to convert the coupling to the variance, simplifies to (N−2)·g0²/(2π). -/
theorem replica_disorder_flow_coefficient (g0 N : ℝ) (hg0 : 0 < g0) (hN : 0 < N) :
    8 * π ^ 2 * π * 4 * (N - 2) * (g0 / (8 * π ^ 2)) ^ 2 = (N - 2) * g0 ^ 2 / (2 * π) := by
  field_simp
  ring

/-- The disorder–mass term in the logarithmic growth rate of the mass, with operator-product coefficient 2(N−1) and counted twice, simplifies to (N−1)·g0/(2π). -/
theorem replica_mass_flow_coefficient (g0 N : ℝ) (hg0 : 0 < g0) (hN : 0 < N) :
    (-2) * π * 2 * (N - 1) * ((-g0) / (8 * π ^ 2)) = (N - 1) * g0 / (2 * π) := by
  field_simp
  ring

/-- The density of states ρ = rho0·(1 + t/(π·sg)) satisfies d(ln ρ)/dt = 1/(πσ), where σ = sg + t/π is the running conductivity. -/
theorem metal_density_of_states_solves_flow_equation (t sg rho0 : ℝ) (ht : 0 < t) (hsg : 0 < sg) (hrho0 : 0 < rho0) :
    deriv (fun t ↦ log (rho0 * (1 + t / (π * sg)))) t = 1 / (π * (sg + t / π)) := by
  have hder : HasDerivAt (fun t ↦ log (rho0 * (1 + t / (π * sg)))) _ t :=
    ((((hasDerivAt_id' _).div_const (π * sg)).const_add 1).const_mul rho0).log (by positivity)
  rw [hder.deriv]
  field_simp

/-- With t = ½·ln(E0/En) and sg = 2π·hD·rho0 inserted, the density of states rho0·(1 + t/(π·sg)) equals rho0 + ln(E0/En)/(4π²·hD). -/
theorem metal_density_of_states_logarithmic_in_energy (rho0 hD E0 En : ℝ) (hrho0 : 0 < rho0) (hhD : 0 < hD) (hE0 : 0 < E0) (hEn : 0 < En) :
    rho0 * (1 + log (E0 / En) / 2 / (π * (2 * π * hD * rho0))) = rho0 + log (E0 / En) / (4 * π ^ 2 * hD) := by
  field_simp
  ring

end DisorderFlowsAtTheThermalQuantum
